import Mathlib

/-!
# Kick-out filling of silicon with dislocations as sinks

A foreign atom enters silicon as an interstitial and becomes substitutional by kicking out a silicon atom, which turns into a self-interstitial. The temperature is constant, the solution dilute, and vacancies take no part. The foreign interstitial is held at its equilibrium concentration, and the fast reaction stays in local equilibrium. Concentrations are uniform apart from a small disturbance, considered last, that spreads along one coordinate.

The filling y is the substitutional concentration divided by its equilibrium value cs. The equilibrium concentration of self-interstitials is ci, their actual concentration is ci/y, and ep is the ratio ci/cs. Self-interstitials have the diffusivity d. Dislocations of constant sink strength q (an inverse area) remove them at the net rate q·d·(ci/y − ci) per volume.
-/

open Real

namespace KickOutFillingOfSiliconWith

/-- The difference between the substitutional and self-interstitial concentrations, cs·y − ci/y, has the derivative cs·(1 + (ci/cs)/y²) with respect to the filling y. -/
theorem deriv_substitutional_minus_self_interstitial (y ci cs : ℝ) (hy : 0 < y) (hci : 0 < ci) (hcs : 0 < cs) :
    deriv (fun y ↦ cs * y - ci / y) y = cs * (1 + ci / cs / y ^ 2) := by
  have hder : HasDerivAt (fun y ↦ cs * y - ci / y) _ y :=
    ((hasDerivAt_id' _).const_mul cs).fun_sub ((hasDerivAt_const _ ci).fun_div (hasDerivAt_id' _) (by positivity))
  rw [hder.deriv]
  field_simp
  ring

/-- The net loss of self-interstitials to the dislocations, divided by the derivative of the concentration difference with respect to y, equals the filling rate (q·d·ci/cs)·((1 − y)/y) / (1 + (ci/cs)/y²). -/
theorem filling_rate_from_sink_loss (y q d ci cs : ℝ) (hy : 0 < y) (hq : 0 < q) (hd : 0 < d) (hci : 0 < ci) (hcs : 0 < cs)
    (hne : deriv (fun y ↦ cs * y - ci / y) y ≠ 0) :
    q * d * (ci / y - ci) / deriv (fun y ↦ cs * y - ci / y) y = q * d * ci / cs * ((1 - y) / y) / (1 + ci / cs / y ^ 2) := by
  have hder : HasDerivAt (fun y ↦ cs * y - ci / y) _ y :=
    ((hasDerivAt_id' _).const_mul cs).fun_sub ((hasDerivAt_const _ ci).fun_div (hasDerivAt_id' _) (by positivity))
  rw [hder.deriv]
  grind

/-- For a filling other than 1, the effective diffusivity of a small disturbance, d·ep/(y² + ep), divided by the filling rate of the uniform solution equals 1/(q·y·(1 − y)). -/
theorem disturbance_diffusivity_div_filling_rate (y q d ep : ℝ) (hy : 0 < y) (hq : 0 < q) (hd : 0 < d) (hep : 0 < ep)
    (hne : q * d * ep * (1 - y) / y / (1 + ep / y ^ 2) ≠ 0) (hne1 : q * y * (1 - y) ≠ 0) :
    d * ep / (y ^ 2 + ep) / (q * d * ep * (1 - y) / y / (1 + ep / y ^ 2)) = 1 / (q * y * (1 - y)) := by
  field_simp

end KickOutFillingOfSiliconWith
